import Mathlib

/-!
# Self-heated diode: derivatives along the steady characteristic and at the thermal-runaway fold

A reverse-biased silicon diode at uniform temperature T leaks a voltage-independent current I = I_a·exp((T−T_a)/T₀), with constants I_a and T₀. At voltage V, steady heating gives T−T_a = R_th·V·I, with heat-sink temperature T_a and thermal resistance R_th.

In the theorems, th = (T−T_a)/T₀ is the scaled temperature rise, t is a steady-state value of th, and v = V/V_t is the scaled voltage, where V_t = T₀/(e·R_th·I_a).

With x = I/(e·I_a), steady states are zeros of F₁ = x−exp(th−1) and F₂ = th−v·x, so v = th·exp(1−th). Two branches merge at the fold x = th = v = 1, where ψ = (1/2, 1/2) is a left null vector of the Jacobian ∂(F₁,F₂)/∂(x,th). If the current follows the temperature instantly, the heat balance is τ·d(th)/d(time) = v·exp(th−1)−th, with thermal time constant τ.
-/

open Real

namespace SelfHeatedDiodeDerivativesAlongThe

/-- For th > 0, the derivative of the scaled steady-state voltage th·exp(1−th) with respect to the scaled temperature rise th is (1−th)·exp(1−th). -/
theorem steady_voltage_slope_in_temperature (th : ℝ) (hth : 0 < th) :
    deriv (fun th ↦ th * exp (1 - th)) th = (1 - th) * exp (1 - th) := by
  have hder : HasDerivAt (fun th ↦ th * exp (1 - th)) _ th :=
    (hasDerivAt_id' _).fun_mul ((hasDerivAt_id' _).const_sub 1).exp
  rw [hder.deriv]
  ring

/-- With the voltage held at the value v = t·exp(1−t) of a steady state t > 0, the derivative of the net heating v·exp(th−1)−th with respect to th, taken at th = t, is t−1. -/
theorem net_heating_slope_at_steady_state (t : ℝ) (ht : 0 < t) :
    deriv (fun th ↦ t * exp (1 - t) * exp (th - 1) - th) t = t - 1 := by
  have hder : HasDerivAt (fun th ↦ t * exp (1 - t) * exp (th - 1) - th) _ t :=
    (((hasDerivAt_id' _).sub_const 1).exp.const_mul (t * exp (1 - t))).fun_sub (hasDerivAt_id' _)
  rw [hder.deriv]
  simp only [Real.exp_add, Real.exp_sub, Real.exp_neg]
  field_simp

/-- At the fold current x = 1 and for positive th and v, the derivative of the projected residual ψᵀF = F₁/2 + F₂/2 with respect to the scaled voltage v is −1/2. -/
theorem projected_residual_voltage_derivative_eq_neg_half (th v : ℝ) (hth : 0 < th) (hv : 0 < v) :
    deriv (fun v ↦ (1 - exp (th - 1)) / 2 + (th - v * 1) / 2) v = (-1) / 2 := by
  have hder : HasDerivAt (fun v ↦ (1 - exp (th - 1)) / 2 + (th - v * 1) / 2) _ v :=
    ((((hasDerivAt_id' _).mul_const 1).const_sub th).div_const 2).const_add ((1 - exp (th - 1)) / 2)
  rw [hder.deriv]
  ring

end SelfHeatedDiodeDerivativesAlongThe
